import Mathlib

/-!
# Four fermions in two levels: off-diagonal elements of a solution of the contracted Schrödinger equation

Four fermions on four two-level sites have the Lipkin Hamiltonian H = εJ_z − (V/2)(J₊²+J₋²), with quasi-spin J and positive ε, V. The states with J=2 and m=−2, 0, 2, numbered 1, 2, 3, span a block. Write Ds = 2ε, gs = V√6 and Oms = √(Ds²+2gs²).

The following are taken as given. The ground state has energy −Oms and block amplitudes xs = (Oms+Ds)/(2Oms), ys = gs/Oms and zs = (Oms−Ds)/(2Oms). For a trial energy Es≠0, the contracted Schrödinger equation has a real symmetric, unit-trace solution ρ in the block, not necessarily positive semidefinite. With etas = Oms²−Es², its off-diagonal elements are

r12 = ρ₁₂ = [gs(Ds−Es) − Ds·etas/gs]/(2Oms²),
r23 = ρ₂₃ = [−gs(Ds+Es) + Ds·etas/gs]/(2Oms²),
ρ₁₃ = [gs² + (Ds²/gs²−2)·etas]/(2Oms²).
-/

open Real

namespace FourFermionsInTwoLevelsOff

/-- The elements ρ₁₂ and ρ₂₃ add up to −gs·Es/Oms², which is linear in the trial energy Es. -/
theorem rho12_add_rho23_linear_in_energy (Ds gs Es Oms etas r12 r23 : ℝ) (hDs : 0 < Ds) (hgs : 0 < gs)
    (eOms : Oms = √(Ds ^ 2 + 2 * gs ^ 2)) (eetas : etas = Oms ^ 2 - Es ^ 2)
    (er12 : r12 = (gs * (Ds - Es) - Ds * etas / gs) / (2 * Oms ^ 2))
    (er23 : r23 = ((-gs) * (Ds + Es) + Ds * etas / gs) / (2 * Oms ^ 2)) :
    r12 + r23 = (-gs) * Es / Oms ^ 2 := by
  subst er23 er12 eetas eOms
  ring

/-- At the ground-state energy Es = −Oms, the element ρ₁₂ equals xs·ys, the product of the first and second ground-state amplitudes. -/
theorem rho12_at_ground_energy_eq_amplitude_product (Ds gs Oms xs ys : ℝ) (hDs : 0 < Ds) (hgs : 0 < gs) (eOms : Oms = √(Ds ^ 2 + 2 * gs ^ 2))
    (exs : xs = (Oms + Ds) / (2 * Oms)) (eys : ys = gs / Oms) :
    (gs * (Ds - (-Oms)) - Ds * ((√(Ds ^ 2 + 2 * gs ^ 2)) ^ 2 - (-Oms) ^ 2) / gs) / (2 * (√(Ds ^ 2 + 2 * gs ^ 2)) ^ 2) = xs * ys := by
  subst eys exs eOms
  ring

/-- At the ground-state energy Es = −Oms, the element ρ₂₃ equals ys·zs, the product of the second and third ground-state amplitudes. -/
theorem rho23_at_ground_energy_eq_amplitude_product (Ds gs Oms ys zs : ℝ) (hDs : 0 < Ds) (hgs : 0 < gs) (eOms : Oms = √(Ds ^ 2 + 2 * gs ^ 2))
    (eys : ys = gs / Oms) (ezs : zs = (Oms - Ds) / (2 * Oms)) :
    ((-gs) * (Ds + (-Oms)) + Ds * ((√(Ds ^ 2 + 2 * gs ^ 2)) ^ 2 - (-Oms) ^ 2) / gs) / (2 * (√(Ds ^ 2 + 2 * gs ^ 2)) ^ 2) = ys * zs := by
  subst ezs eys eOms
  ring

/-- At the ground-state energy Es = −Oms, the element ρ₁₃ equals xs·zs, the product of the first and third ground-state amplitudes. -/
theorem rho13_at_ground_energy_eq_amplitude_product (Ds gs Oms xs zs : ℝ) (hDs : 0 < Ds) (hgs : 0 < gs) (eOms : Oms = √(Ds ^ 2 + 2 * gs ^ 2))
    (exs : xs = (Oms + Ds) / (2 * Oms)) (ezs : zs = (Oms - Ds) / (2 * Oms)) :
    (gs ^ 2 + (Ds ^ 2 / gs ^ 2 - 2) * ((√(Ds ^ 2 + 2 * gs ^ 2)) ^ 2 - (-Oms) ^ 2)) / (2 * (√(Ds ^ 2 + 2 * gs ^ 2)) ^ 2) = xs * zs := by
  subst ezs exs eOms
  grind

end FourFermionsInTwoLevelsOff
